import Mathlib

/-!
# Frequency pulling of a cavity mode by a homogeneous gain line

One cavity mode of angular frequency wc is fed by incoherently pumped two-level molecules with a common transition angular frequency wa. The field amplitude decays at the rate k, so the photon number relaxes at 2k. The molecular dipole decays at the rate gp. All four quantities are positive. In the rotating-wave approximation, the phase condition of the Maxwell–Bloch equations gives a steady oscillation at the angular frequency w0 = (k·wa + gp·wc)/(k + gp). The theorems take this expression as given. Each quality factor is a resonance frequency divided by its full width at half maximum: wc/(2k) for the empty cavity and wa/(2gp) for the unsaturated gain line. The symbol rq is the cavity quality factor divided by that of the line.
-/

open Real

namespace FrequencyPullingOfACavityMode

/-- The offset w0 − wa of the oscillation from the line centre equals the cavity detuning wc − wa times the pulling factor rq/(rq + wc/wa). -/
theorem pulling_factor_from_quality_factor_ratio (k gp wa wc rq w0 : ℝ) (hk : 0 < k) (hgp : 0 < gp) (hwa : 0 < wa) (hwc : 0 < wc)
    (erq : rq = wc / (2 * k) / (wa / (2 * gp))) (ew0 : w0 = (k * wa + gp * wc) / (k + gp)) :
    w0 - wa = rq / (rq + wc / wa) * (wc - wa) := by
  subst ew0 erq
  field_simp
  ring

/-- At fixed k, wa and wc, the derivative of the oscillation frequency (k·wa + gp·wc)/(k + gp) with respect to the dipole decay rate gp is k·(wc − wa)/(k + gp)². -/
theorem pulled_frequency_derivative_wrt_dipole_decay_rate (k gp wa wc : ℝ) (hk : 0 < k) (hgp : 0 < gp) (hwa : 0 < wa) (hwc : 0 < wc) :
    deriv (fun gp ↦ (k * wa + gp * wc) / (k + gp)) gp = k * (wc - wa) / (k + gp) ^ 2 := by
  have hder : HasDerivAt (fun gp ↦ (k * wa + gp * wc) / (k + gp)) _ gp :=
    (((hasDerivAt_id' _).mul_const wc).const_add (k * wa)).fun_div ((hasDerivAt_id' _).const_add k) (by positivity)
  rw [hder.deriv]
  ring

end FrequencyPullingOfACavityMode
